import Mathlib

/-!
# Mean unavailability of a periodically tested emergency stop relay

The emergency stop relay of a fluorine generator fails undetected at a constant rate λ. After each time T in service it is bypassed for a proof test of duration d while the generator keeps running, so a cycle lasts T + d. Only tests reveal failures, and each test finds any failure and leaves the relay as new, with repair included in d.

The unavailability U is the long-run fraction of time in which the relay is failed or bypassed, and the availability is A = 1 − U. The dimensionless variables are x = λT, ep = λd and y = d/T = ep/x. The relay survives to time t after a test with probability exp(−λt). Dividing the mean working time per cycle by T + d gives the expression from which the theorems start: A = (1 − exp(−x))/(x + ep) = (1 − exp(−x))/(x(1 + y)).
-/

open Real

namespace MeanUnavailabilityOfAPeriodicallyTested

/-- At fixed x > 0, the derivative of the unavailability U = 1 − (1 − exp(−x))/(x(1 + y)) with respect to y = d/T, taken at y = 0, equals (1 − exp(−x))/x. -/
theorem unavailability_slope_at_zero_test_duration (x : ℝ) (hx : 0 < x) (hne : x * (1 + 0) ≠ 0) :
    deriv (fun y ↦ 1 - (1 - exp (-x)) / (x * (1 + y))) 0 = (1 - exp (-x)) / x := by
  have hder : HasDerivAt (fun y ↦ 1 - (1 - exp (-x)) / (x * (1 + y))) _ 0 :=
    ((hasDerivAt_const _ (1 - exp (-x))).fun_div (((hasDerivAt_id' _).const_add 1).const_mul x) (by positivity)).const_sub 1
  rw [hder.deriv]
  field_simp
  ring

/-- For x > 0 and fixed ep > 0, the derivative of the availability A with respect to the scaled test interval x equals exp(−x)(1 + x + ep − exp(x))/(x + ep)². -/
theorem availability_derivative_in_scaled_interval (x ep : ℝ) (hx : 0 < x) (hep : 0 < ep) :
    deriv (fun x ↦ (1 - exp (-x)) / (x + ep)) x = exp (-x) * (1 + x + ep - exp x) / (x + ep) ^ 2 := by
  have hder : HasDerivAt (fun x ↦ (1 - exp (-x)) / (x + ep)) _ x :=
    ((hasDerivAt_id' _).fun_neg.exp.const_sub 1).fun_div ((hasDerivAt_id' _).add_const ep) (by positivity)
  rw [hder.deriv]
  simp only [Real.exp_add, Real.exp_sub, Real.exp_neg]
  field_simp
  ring

/-- For x > 0, when ep equals exp(x) − 1 − x, the value at which ∂A/∂x vanishes, the availability (1 − exp(−x))/(x + ep) equals exp(−x). -/
theorem availability_at_stationary_interval (x : ℝ) (hx : 0 < x) (hne : x + (exp x - 1 - x) ≠ 0) :
    (1 - exp (-x)) / (x + (exp x - 1 - x)) = exp (-x) := by
  simp only [Real.exp_add, Real.exp_sub, Real.exp_neg]
  field_simp
  ring

end MeanUnavailabilityOfAPeriodicallyTested
